import Mathlib

/-!
# Γ–L valley separation in partly relaxed GeSn on Ge

A Ge₁₋ₓSnₓ layer with Sn fraction xs lies on unstrained Ge (001). Its gap is direct when the Γ conduction minimum lies below the L minima. The premises are linear elasticity, band edges linear in strain, Vegard's law, and unstrained gaps interpolated linearly in xs minus a constant bowing coefficient times xs(1−xs).

The unstrained gap difference D (Γ minus L) equals dg at xs=0 and ds at xs=1; bb is the difference of the bowing coefficients (Γ minus L), and ms = dg−ds+bb. In units of Ge's lattice parameter, the unstrained alloy's is 1+et·xs and the layer's in-plane one is 1+rs·et·xs, where rs is the degree of relaxation. In-plane strain e (positive in tension) adds K·e to D, with constant K<0, and pp = |K|·et·(1−rs). The strained Γ–L separation is G = D+pp·xs/(1+et·xs). The auxiliary function H is −(1+et·xs)·D/xs.
-/

open Real

namespace LValleySeparationInPartlyRelaxed

/-- The unstrained gap difference D, a linear interpolation between dg and ds minus the bowing term, equals the quadratic bb·xs² − (dg − ds + bb)·xs + dg. -/
theorem unstrained_gap_difference_quadratic (xs dg bb ds : ℝ) (hxs : 0 < xs) (hdg : 0 < dg) (hbb : 0 < bb) :
    (1 - xs) * dg + xs * ds - bb * xs * (1 - xs) = bb * xs ^ 2 - (dg - ds + bb) * xs + dg := by
  ring

/-- The in-plane strain of the layer, measured from the unstrained alloy, equals −(1 − rs) times the misfit et·xs/(1 + et·xs). -/
theorem residual_strain_eq_neg_unrelaxed_misfit (xs et rs : ℝ) (hxs : 0 < xs) (het : 0 < et) :
    (1 + rs * et * xs) / (1 + et * xs) - 1 = (-(1 - rs)) * et * xs / (1 + et * xs) := by
  field_simp
  ring

/-- The derivative of the misfit et·xs/(1 + et·xs) with respect to the Sn fraction is et/(1 + et·xs)². -/
theorem misfit_derivative (xs et : ℝ) (hxs : 0 < xs) (het : 0 < et) :
    deriv (fun xs ↦ et * xs / (1 + et * xs)) xs = et / (1 + et * xs) ^ 2 := by
  have hder : HasDerivAt (fun xs ↦ et * xs / (1 + et * xs)) _ xs :=
    ((hasDerivAt_id' _).const_mul et).fun_div (((hasDerivAt_id' _).const_mul et).const_add 1) (by positivity)
  rw [hder.deriv]
  ring

/-- The strained valley separation G, multiplied by 1 + et·xs, equals the cubic et·bb·xs³ + (bb − et·ms)·xs² + (et·dg − ms + pp)·xs + dg. -/
theorem scaled_valley_separation_eq_cubic (xs dg bb et pp ms : ℝ) (hxs : 0 < xs) (hdg : 0 < dg) (hbb : 0 < bb) (het : 0 < et)
    (hpp : 0 < pp) (hms : 0 < ms) :
    (1 + et * xs) * (bb * xs ^ 2 - ms * xs + dg + pp * xs / (1 + et * xs)) = et * bb * xs ^ 3 + (bb - et * ms) * xs ^ 2 + (et * dg - ms + pp) * xs + dg := by
  field_simp
  ring

/-- The strained valley separation G equals xs·(pp − H)/(1 + et·xs), with the auxiliary function written as H = (1 + et·xs)(ms − bb·xs − dg/xs). -/
theorem valley_separation_factorization (xs dg bb et pp ms : ℝ) (hxs : 0 < xs) (hdg : 0 < dg) (hbb : 0 < bb) (het : 0 < et)
    (hpp : 0 < pp) (hms : 0 < ms) :
    bb * xs ^ 2 - ms * xs + dg + pp * xs / (1 + et * xs) = xs * (pp - (1 + et * xs) * (ms - bb * xs - dg / xs)) / (1 + et * xs) := by
  field_simp
  ring

/-- The derivative of the auxiliary function H with respect to the Sn fraction is et·ms − bb − 2·et·bb·xs + dg/xs². -/
theorem auxiliary_function_derivative (xs dg bb et ms : ℝ) (hxs : 0 < xs) (hdg : 0 < dg) (hbb : 0 < bb) (het : 0 < et)
    (hms : 0 < ms) :
    deriv (fun xs ↦ (1 + et * xs) * (ms - bb * xs - dg / xs)) xs = et * ms - bb - 2 * et * bb * xs + dg / xs ^ 2 := by
  have hder : HasDerivAt (fun xs ↦ (1 + et * xs) * (ms - bb * xs - dg / xs)) _ xs :=
    (((hasDerivAt_id' _).const_mul et).const_add 1).fun_mul ((((hasDerivAt_id' _).const_mul bb).const_sub ms).fun_sub ((hasDerivAt_const _ dg).fun_div (hasDerivAt_id' _) (by positivity)))
  rw [hder.deriv]
  field_simp
  ring

/-- At fixed relaxation, the derivative of G with respect to the Sn fraction is the unstrained slope 2·bb·xs − ms plus the strain contribution pp/(1 + et·xs)². -/
theorem valley_separation_derivative (xs dg bb et pp ms : ℝ) (hxs : 0 < xs) (hdg : 0 < dg) (hbb : 0 < bb) (het : 0 < et)
    (hpp : 0 < pp) (hms : 0 < ms) :
    deriv (fun xs ↦ bb * xs ^ 2 - ms * xs + dg + pp * xs / (1 + et * xs)) xs = 2 * bb * xs - ms + pp / (1 + et * xs) ^ 2 := by
  have hder : HasDerivAt (fun xs ↦ bb * xs ^ 2 - ms * xs + dg + pp * xs / (1 + et * xs)) _ xs :=
    (((((hasDerivAt_id' _).fun_pow 2).const_mul bb).fun_sub ((hasDerivAt_id' _).const_mul ms)).add_const dg).fun_add (((hasDerivAt_id' _).const_mul pp).fun_div (((hasDerivAt_id' _).const_mul et).const_add 1) (by positivity))
  rw [hder.deriv]
  ring

/-- The strain term pp·xs/(1 + et·xs) of G minus its linearized form pp·xs equals −pp·et·xs²/(1 + et·xs). -/
theorem strain_term_minus_its_linearization (xs et pp : ℝ) (hxs : 0 < xs) (het : 0 < et) (hpp : 0 < pp) :
    (-pp) * xs + pp * xs / (1 + et * xs) = (-pp) * et * xs ^ 2 / (1 + et * xs) := by
  field_simp
  ring

end LValleySeparationInPartlyRelaxed
